import Mathlib

/-!
# Escape counts and missed channels in an adaptive kinetic Monte Carlo search

In adaptive kinetic Monte Carlo, a high-temperature search records the channels through which a system escapes from a state. Escapes occur with a constant probability per unit time, and each carries a channel label drawn independently of the escape times and the other labels.

Kt (a single symbol) is the total escape rate at the search temperature, t is the search time, and z is the variable of the generating function of the number of escapes, G = exp(Kt·t·(z − 1)). The symbol p is the branching ratio of one channel, whose rate at the search temperature is k = p·Kt.

A search of fixed duration t misses this channel with probability exp(−k·t). A search stopped at its first escape misses it with probability 1 − p, whereas exp(−k·t) averaged over that search's random duration is 1/(1 + p). These expressions are taken as given.
-/

open Real

namespace EscapeCountsAndMissedChannelsIn

/-- For positive t, Kt and z, the derivative of the generating function G = exp(Kt·t·(z − 1)) with respect to the search time t equals Kt·(z − 1)·G. -/
theorem escape_count_generating_function_time_derivative (t Kt z : ℝ) (ht : 0 < t) (hKt : 0 < Kt) (hz : 0 < z) :
    deriv (fun t ↦ exp (Kt * t * (z - 1))) t = Kt * (z - 1) * exp (Kt * t * (z - 1)) := by
  have hder : HasDerivAt (fun t ↦ exp (Kt * t * (z - 1))) _ t :=
    (((hasDerivAt_id' _).const_mul Kt).mul_const (z - 1)).exp
  rw [hder.deriv]
  ring

/-- For a positive branching ratio p, the duration-averaged exponential 1/(1 + p) exceeds 1 − p, the probability that a search stopped at its first escape misses the channel, by exactly p²/(1 + p). -/
theorem averaged_exponential_minus_first_escape_miss_probability (p : ℝ) (hp : 0 < p) :
    1 / (1 + p) - (1 - p) = p ^ 2 / (1 + p) := by
  field_simp
  ring

end EscapeCountsAndMissedChannelsIn
